import Mathlib

/-!
# Deuterium passivation of dangling bonds at a Si/SiO₂ interface

Identical, independent dangling bonds at a Si/SiO₂ interface are passivated by deuterium and reopened by dissociation, both first-order reactions. All sites start open, and temperature and D₂ concentration stay constant during the anneal.

pa is the passivation rate per site, pb the dissociation rate and tau the anneal time. With x = pa·tau and r = pb/pa, the open fraction is u = (r + exp(−x(1 + r)))/(1 + r). For pb ≪ pa it is approximated by the two-term form r + exp(−x).

Both rates follow Arrhenius laws. th is the thermal energy k_B·T; ep and ed are the activation energies of passivation and dissociation. ap and ad are the respective prefactors multiplied by the anneal time (ap includes the D₂ concentration), so x = ap·exp(−ep/th) and r = (ad/ap)·exp(−(ed − ep)/th). All variables are positive.
-/

open Real

namespace DeuteriumPassivationOfDanglingBondsAt

/-- The open fraction u = (pb + pa·exp(−(pa + pb)·tau))/(pa + pb) satisfies the rate equation du/dtau = −pa·u + pb·(1 − u). -/
theorem open_fraction_satisfies_rate_equation (pa pb tau : ℝ) (hpa : 0 < pa) (hpb : 0 < pb) (htau : 0 < tau) :
    deriv (fun tau ↦ (pb + pa * exp ((-(pa + pb)) * tau)) / (pa + pb)) tau = (-pa) * (pb + pa * exp ((-(pa + pb)) * tau)) / (pa + pb) + pb * (1 - (pb + pa * exp ((-(pa + pb)) * tau)) / (pa + pb)) := by
  have hder : HasDerivAt (fun tau ↦ (pb + pa * exp ((-(pa + pb)) * tau)) / (pa + pb)) _ tau :=
    ((((hasDerivAt_id' _).const_mul (-(pa + pb))).exp.const_mul pa).const_add pb).div_const (pa + pb)
  rw [hder.deriv]
  field_simp
  ring

/-- At fixed rate ratio r, the derivative of the open fraction with respect to the scaled anneal time x is −exp(−x(1 + r)). -/
theorem open_fraction_deriv_scaled_time (x r : ℝ) (hx : 0 < x) (hr : 0 < r) :
    deriv (fun x ↦ (r + exp ((-x) * (1 + r))) / (1 + r)) x = -exp ((-x) * (1 + r)) := by
  have hder : HasDerivAt (fun x ↦ (r + exp ((-x) * (1 + r))) / (1 + r)) _ x :=
    (((hasDerivAt_id' _).fun_neg.mul_const (1 + r)).exp.const_add r).div_const (1 + r)
  rw [hder.deriv]
  field_simp

/-- At fixed scaled anneal time x, the derivative of the open fraction with respect to the rate ratio r is (1 − (1 + s)·exp(−s))/(1 + r)², where s = x(1 + r). -/
theorem open_fraction_deriv_rate_ratio (x r : ℝ) (hx : 0 < x) (hr : 0 < r) :
    deriv (fun r ↦ (r + exp ((-x) * (1 + r))) / (1 + r)) r = (1 - (1 + x * (1 + r)) * exp ((-x) * (1 + r))) / (1 + r) ^ 2 := by
  have hder : HasDerivAt (fun r ↦ (r + exp ((-x) * (1 + r))) / (1 + r)) _ r :=
    ((hasDerivAt_id' _).fun_add (((hasDerivAt_id' _).const_add 1).const_mul (-x)).exp).fun_div ((hasDerivAt_id' _).const_add 1) (by positivity)
  rw [hder.deriv]
  ring

/-- With Arrhenius rates at fixed anneal time and D₂ concentration, th² times the derivative of the two-term form r + exp(−x) with respect to the thermal energy th equals (ed − ep)·r − ep·x·exp(−x). -/
theorem two_term_form_deriv_thermal_energy (th ep ed ap ad : ℝ) (hth : 0 < th) (hep : 0 < ep) (hed : 0 < ed) (hap : 0 < ap)
    (had : 0 < ad) :
    th ^ 2 * deriv (fun th ↦ ad / ap * exp ((-(ed - ep)) / th) + exp ((-ap) * exp ((-ep) / th))) th = (ed - ep) * ad / ap * exp ((-(ed - ep)) / th) - ep * ap * exp ((-ep) / th) * exp ((-ap) * exp ((-ep) / th)) := by
  have hder : HasDerivAt (fun th ↦ ad / ap * exp ((-(ed - ep)) / th) + exp ((-ap) * exp ((-ep) / th))) _ th :=
    (((hasDerivAt_const _ (-(ed - ep))).fun_div (hasDerivAt_id' _) (by positivity)).exp.const_mul (ad / ap)).fun_add (((hasDerivAt_const _ (-ep)).fun_div (hasDerivAt_id' _) (by positivity)).exp.const_mul (-ap)).exp
  rw [hder.deriv]
  field_simp
  ring

end DeuteriumPassivationOfDanglingBondsAt
